import Mathlib

/-!
# Ripple growth on a strained silicon film by surface diffusion and vapour exchange

A strained silicon film carries a surface ripple of small slope and wavenumber k, whose amplitude changes as exp(s·t). Elastic relaxation favours growth and the surface energy γ, taken as isotropic and independent of strain, opposes it. The two balance at the wavenumber kc, and longer ripples grow.

If matter moves by surface diffusion, s = Bs·k³·(kc − k) with Bs = D·n·Ω²·γ/(k_B·T), where D is the diffusivity, n the areal density of mobile atoms, Ω the atomic volume, k_B the Boltzmann constant and T the temperature. This rate is greatest at k = 3kc/4.

If matter is exchanged with the vapour, s = As·k·(kc − k) with As = K·Ω·γ, where K is the decrease in local growth velocity per unit increase in chemical potential per atom. This rate is greatest at k = kc/2.
-/

open Real

namespace RippleGrowthOnAStrainedSilicon

/-- For surface diffusion, a ripple with wavenumber 3kc/4 has the growth rate 27·Bs·kc⁴/256. -/
theorem surface_diffusion_rate_at_three_quarters_kc (kc Bs : ℝ) (hkc : 0 < kc) (hBs : 0 < Bs) :
    Bs * (3 * kc / 4) ^ 3 * (kc - 3 * kc / 4) = 27 * Bs * kc ^ 4 / 256 := by
  ring

/-- For exchange with the vapour, a ripple with wavenumber kc/2 has the growth rate As·kc²/4. -/
theorem vapour_exchange_rate_at_half_kc (kc As : ℝ) (hkc : 0 < kc) (hAs : 0 < As) :
    As * (kc / 2) * (kc - kc / 2) = As * kc ^ 2 / 4 := by
  ring

end RippleGrowthOnAStrainedSilicon
